import Mathlib

/-!
# Output conductance and thermal parameters of a self-heated transistor

A transistor at fixed gate voltage carries drain current I(V,T). Its channel temperature T obeys C·dT/dt = IV−(T−T₀)/R, with base temperature T₀, constant heat capacity C (xC) and thermal resistance R (xR). The current is linearized about a steady operating point with current xI, drain voltage xV, isothermal conductance xg = ∂I/∂V and xb = −∂I/∂T, all positive. xu is a varied drain voltage, xv a voltage step, xw a base temperature step, xt the time since the steps, fth the first-order channel temperature change. fL = xb·xR·xV is the loop gain, fG the static output conductance, fB the steady current decrease per unit base temperature rise, ftau the relaxation time. xG and xB are measured values of fG and fB; qD = xg−xG, qJ = xI+xG·xV, qJ0 = xI+xg·xV, and qR = qD/(xB·qJ0) is the inferred thermal resistance.
-/

open Real

namespace OutputConductanceAndThermalParametersOf

/-- For positive steps xv and xw and positive times, the temperature change fth, an exponential relaxation with time constant ftau = xR·xC/(1+fL), satisfies the linearized heat balance of the channel. -/
theorem temperature_response_solves_linearized_heat_balance (xg xb xR xI xV xC xt xv xw fL ftau fth : ℝ) (hxg : 0 < xg) (hxb : 0 < xb) (hxR : 0 < xR)
    (hxI : 0 < xI) (hxV : 0 < xV) (hxC : 0 < xC) (hxt : 0 < xt) (hxv : 0 < xv) (hxw : 0 < xw)
    (efL : fL = xb * xR * xV) (eftau : ftau = xR * xC / (1 + fL))
    (efth : fth = (xR * (xI + xg * xV) * xv + xw) / (1 + fL) * (1 - exp ((-xt) / ftau))) :
    xC * deriv (fun xt ↦ (xR * (xI + xg * xV) * xv + xw) / (1 + xb * xR * xV) * (1 - exp ((-xt) / (xR * xC / (1 + xb * xR * xV))))) xt = xI * xv + xV * (xg * xv - xb * fth) - (fth - xw) / xR := by
  subst efth eftau efL
  have hder : HasDerivAt (fun xt ↦ (xR * (xI + xg * xV) * xv + xw) / (1 + xb * xR * xV) * (1 - exp ((-xt) / (xR * xC / (1 + xb * xR * xV))))) _ xt :=
    (((hasDerivAt_id' _).fun_neg.div_const (xR * xC / (1 + xb * xR * xV))).exp.const_sub 1).const_mul ((xR * (xI + xg * xV) * xv + xw) / (1 + xb * xR * xV))
  rw [hder.deriv]
  field_simp
  ring

/-- The exponential expression for the channel temperature change is zero at the instant of the steps. -/
theorem temperature_response_vanishes_at_time_zero (xg xb xR xI xV xC xv xw : ℝ) (hxg : 0 < xg) (hxb : 0 < xb) (hxR : 0 < xR) (hxI : 0 < xI)
    (hxV : 0 < xV) (hxC : 0 < xC) (hxv : 0 < xv) (hxw : 0 < xw) :
    (xR * (xI + xg * xV) * xv + xw) / (1 + xb * xR * xV) * (1 - exp ((-0) / (xR * xC / (1 + xb * xR * xV)))) = 0 := by
  norm_num

/-- At fixed drain voltage, the expression for the steady current has derivative −xb/(1+xb·xR·xV) with respect to the base temperature step. -/
theorem steady_current_slope_in_base_temperature (xb xR xI xV xw : ℝ) (hxb : 0 < xb) (hxR : 0 < xR) (hxI : 0 < xI) (hxV : 0 < xV)
    (hxw : 0 < xw) :
    deriv (fun xw ↦ (xI + xb * xR * xI * xV - xb * xw) / (1 + xb * xR * xV)) xw = (-xb) / (1 + xb * xR * xV) := by
  have hder : HasDerivAt (fun xw ↦ (xI + xb * xR * xI * xV - xb * xw) / (1 + xb * xR * xV)) _ xw :=
    (((hasDerivAt_id' _).const_mul xb).const_sub (xI + xb * xR * xI * xV)).div_const (1 + xb * xR * xV)
  rw [hder.deriv]
  ring

/-- After a positive voltage step at fixed base temperature, the first-order current change, xg·xv minus xb times the temperature change, equals xv·(fG + (xg−fG)·exp(−xt/ftau)), with fG = (xg−xb·xR·xI)/(1+fL). -/
theorem current_response_to_voltage_step (xg xb xR xI xV xC xt xv fL fG ftau : ℝ) (hxg : 0 < xg) (hxb : 0 < xb) (hxR : 0 < xR)
    (hxI : 0 < xI) (hxV : 0 < xV) (hxC : 0 < xC) (hxt : 0 < xt) (hxv : 0 < xv)
    (efL : fL = xb * xR * xV) (efG : fG = (xg - xb * xR * xI) / (1 + fL))
    (eftau : ftau = xR * xC / (1 + fL)) :
    xg * xv - xb * ((xR * (xI + xg * xV) * xv + 0) / (1 + xb * xR * xV) * (1 - exp ((-xt) / (xR * xC / (1 + xb * xR * xV))))) = xv * (fG + (xg - fG) * exp ((-xt) / ftau)) := by
  subst eftau efG efL
  field_simp
  ring

/-- At the operating point, the expression for the steady current with self-heating has derivative (xg−xb·xR·xI)/(1+xb·xR·xV) with respect to the drain voltage. This is the static output conductance. -/
theorem steady_current_slope_in_drain_voltage (xg xb xR xI xV : ℝ) (hxg : 0 < xg) (hxb : 0 < xb) (hxR : 0 < xR) (hxI : 0 < xI)
    (hxV : 0 < xV) :
    deriv (fun xu ↦ (xI + xg * (xu - xV) + xb * xR * xI * xV) / (1 + xb * xR * xu)) xV = (xg - xb * xR * xI) / (1 + xb * xR * xV) := by
  have hder : HasDerivAt (fun xu ↦ (xI + xg * (xu - xV) + xb * xR * xI * xV) / (1 + xb * xR * xu)) _ xV :=
    (((((hasDerivAt_id' _).sub_const xV).const_mul xg).const_add xI).add_const (xb * xR * xI * xV)).fun_div (((hasDerivAt_id' _).const_mul (xb * xR)).const_add 1) (by positivity)
  rw [hder.deriv]
  field_simp
  ring

/-- The thermal resistance equals the difference between the isothermal and static conductances divided by fB·(xI+xg·xV), where fB = xb/(1+fL). -/
theorem thermal_resistance_from_step_responses (xg xb xR xI xV fL fB fG : ℝ) (hxg : 0 < xg) (hxb : 0 < xb) (hxR : 0 < xR) (hxI : 0 < xI)
    (hxV : 0 < xV) (efL : fL = xb * xR * xV) (efB : fB = xb / (1 + fL))
    (efG : fG = (xg - xb * xR * xI) / (1 + fL)) :
    (xg - fG) / (fB * (xI + xg * xV)) = xR := by
  subst efG efB efL
  field_simp
  ring

/-- The heat capacity of the channel equals ftau·xb/(fB·xR). -/
theorem heat_capacity_from_relaxation_time (xb xR xV xC fL fB ftau : ℝ) (hxb : 0 < xb) (hxR : 0 < xR) (hxV : 0 < xV) (hxC : 0 < xC)
    (efL : fL = xb * xR * xV) (efB : fB = xb / (1 + fL)) (eftau : ftau = xR * xC / (1 + fL)) :
    ftau * xb / (fB * xR) = xC := by
  subst eftau efB efL
  field_simp

/-- The estimate (xg−fG)/(fB·(xI+fG·xV)), when its denominator is nonzero, equals 1+fL times the thermal resistance. -/
theorem resistance_estimate_too_high_by_one_plus_loop_gain (xg xb xR xI xV fL fB fG : ℝ) (hxg : 0 < xg) (hxb : 0 < xb) (hxR : 0 < xR) (hxI : 0 < xI)
    (hxV : 0 < xV) (hne : fB * (xI + fG * xV) ≠ 0) (efL : fL = xb * xR * xV)
    (efB : fB = xb / (1 + fL)) (efG : fG = (xg - xb * xR * xI) / (1 + fL)) :
    (xg - fG) / (fB * (xI + fG * xV)) = (1 + fL) * xR := by
  subst efG efB efL
  grind

/-- For positive xG and xB and nonzero qR, the derivative of the inferred thermal resistance with respect to the isothermal conductance xg, divided by qR, is qJ/(qJ0·qD). -/
theorem inferred_resistance_sensitivity_to_isothermal_conductance (xg xI xV xG xB qD qJ qJ0 qR : ℝ) (hxg : 0 < xg) (hxI : 0 < xI) (hxV : 0 < xV)
    (hxG : 0 < xG) (hxB : 0 < xB) (hne : qR ≠ 0) (hne1 : qJ0 * qD ≠ 0) (eqD : qD = xg - xG)
    (eqJ : qJ = xI + xG * xV) (eqJ0 : qJ0 = xI + xg * xV) (eqR : qR = qD / (xB * qJ0)) :
    deriv (fun xg ↦ (xg - xG) / (xB * (xI + xg * xV))) xg / qR = qJ / (qJ0 * qD) := by
  subst eqR eqJ0 eqJ eqD
  have hder : HasDerivAt (fun xg ↦ (xg - xG) / (xB * (xI + xg * xV))) _ xg :=
    ((hasDerivAt_id' _).sub_const xG).fun_div ((((hasDerivAt_id' _).mul_const xV).const_add xI).const_mul xB) (by positivity)
  rw [hder.deriv]
  field_simp
  ring

/-- For positive xG and xB and nonzero qR, the derivative of the inferred thermal resistance with respect to the static conductance xG, divided by qR, is −1/qD. -/
theorem inferred_resistance_sensitivity_to_static_conductance (xg xI xV xG xB qD qJ0 qR : ℝ) (hxg : 0 < xg) (hxI : 0 < xI) (hxV : 0 < xV)
    (hxG : 0 < xG) (hxB : 0 < xB) (hne : qR ≠ 0) (hne1 : qD ≠ 0) (eqD : qD = xg - xG)
    (eqJ0 : qJ0 = xI + xg * xV) (eqR : qR = qD / (xB * qJ0)) :
    deriv (fun xG ↦ (xg - xG) / (xB * (xI + xg * xV))) xG / qR = (-1) / qD := by
  subst eqR eqJ0 eqD
  have hder : HasDerivAt (fun xG ↦ (xg - xG) / (xB * (xI + xg * xV))) _ xG :=
    ((hasDerivAt_id' _).const_sub xg).div_const (xB * (xI + xg * xV))
  rw [hder.deriv]
  field_simp

/-- For positive xG and xB and nonzero qR, the derivative of the inferred thermal resistance with respect to the base temperature coefficient xB, divided by qR, is −1/xB. -/
theorem inferred_resistance_sensitivity_to_base_temperature_coefficient (xg xI xV xG xB qD qJ0 qR : ℝ) (hxg : 0 < xg) (hxI : 0 < xI) (hxV : 0 < xV)
    (hxG : 0 < xG) (hxB : 0 < xB) (hne : qR ≠ 0) (eqD : qD = xg - xG)
    (eqJ0 : qJ0 = xI + xg * xV) (eqR : qR = qD / (xB * qJ0)) :
    deriv (fun xB ↦ (xg - xG) / (xB * (xI + xg * xV))) xB / qR = (-1) / xB := by
  subst eqR eqJ0 eqD
  have hder : HasDerivAt (fun xB ↦ (xg - xG) / (xB * (xI + xg * xV))) _ xB :=
    (hasDerivAt_const _ (xg - xG)).fun_div ((hasDerivAt_id' _).mul_const (xI + xg * xV)) (by positivity)
  rw [hder.deriv]
  grind

/-- For positive xG and xB and nonzero qR, the derivative of the inferred thermal resistance with respect to the steady current xI, divided by qR, is −1/qJ0. -/
theorem inferred_resistance_sensitivity_to_steady_current (xg xI xV xG xB qJ0 qD qR : ℝ) (hxg : 0 < xg) (hxI : 0 < xI) (hxV : 0 < xV)
    (hxG : 0 < xG) (hxB : 0 < xB) (hne : qR ≠ 0) (eqJ0 : qJ0 = xI + xg * xV)
    (eqD : qD = xg - xG) (eqR : qR = qD / (xB * qJ0)) :
    deriv (fun xI ↦ (xg - xG) / (xB * (xI + xg * xV))) xI / qR = (-1) / qJ0 := by
  subst eqR eqD eqJ0
  have hder : HasDerivAt (fun xI ↦ (xg - xG) / (xB * (xI + xg * xV))) _ xI :=
    (hasDerivAt_const _ (xg - xG)).fun_div (((hasDerivAt_id' _).add_const (xg * xV)).const_mul xB) (by positivity)
  rw [hder.deriv]
  grind

end OutputConductanceAndThermalParametersOf
